import Mathlib

/-!
# Phase-averaged transfer in a Stark-chirped Raman passage of H₂ with two crossings

H₂ is modelled by two states, v = 0 and v = 1, coupled by Raman pulses, without decay or dephasing. A Gaussian Stark pulse sweeps the transition through resonance twice. The two crossings are treated as separate Landau–Zener passages, each with linear detuning and constant coupling. The symbols p1 and p2 are the probabilities that the molecule keeps its vibrational state at the earlier and the later crossing, respectively; both are assumed positive. Two paths lead from v = 0 to v = 1. Averaging uniformly over their relative phase gives the transfer probability P = p1(1 − p2) + p2(1 − p1), which is taken as a premise. With no delay between the Raman and Stark pulses, both crossings have the same probability, written p1, and P = 2p1(1 − p1). The theorems are algebraic identities for these expressions.
-/

open Real

namespace PhaseAveragedTransferInAStark

/-- The shortfall 1 − P of the phase-averaged transfer equals p1·p2 + (1 − p1)(1 − p2): the probability of keeping the vibrational state at both crossings plus that of changing it at both. -/
theorem transfer_shortfall_eq_keep_both_add_change_both (p1 p2 : ℝ) (hp1 : 0 < p1) (hp2 : 0 < p2) :
    1 - (p1 * (1 - p2) + p2 * (1 - p1)) = p1 * p2 + (1 - p1) * (1 - p2) := by
  ring

/-- When both crossings have the same probability p1 of keeping the vibrational state, the phase-averaged transfer 2p1(1 − p1) equals ½ − ½(1 − 2p1)². -/
theorem equal_crossings_transfer_eq_half_sub_half_square (p1 : ℝ) (hp1 : 0 < p1) :
    2 * p1 * (1 - p1) = 1 / 2 - (1 - 2 * p1) ^ 2 / 2 := by
  ring

end PhaseAveragedTransferInAStark
